import Mathlib

/-!
# Stretching a square-well liquid slab: pair distance and well-edge term

A planar liquid slab of particles with a square-well attraction is given a trial deformation at constant volume and temperature. Lengths parallel to the faces are multiplied by (1 + d)^(1/2) and lengths normal to them by (1 + d)⁻¹, where d is the dimensionless deformation parameter. For a pair of particles, s is the separation parallel to the faces and z the separation normal to them, both before the deformation and both positive. The pair energy is −ε inside the well and 0 beyond it, and b = exp(ε/kT) is the Boltzmann factor of a pair inside the well, with k the Boltzmann constant and T the temperature. Pairs just inside the outer edge of the well have the statistical weight b relative to pairs just outside.
-/

open Real

namespace StretchingASquareWellLiquidSlab

/-- The derivative of the pair distance with respect to the deformation parameter d, taken at d = 0, is (s² − 2z²) / (2√(s² + z²)). -/
theorem deriv_pair_distance_at_zero_deformation (s z : ℝ) (hs : 0 < s) (hz : 0 < z) (hne : (1 + 0) ^ 2 ≠ 0) :
    deriv (fun d ↦ √(s ^ 2 * (1 + d) + z ^ 2 / (1 + d) ^ 2)) 0 = (s ^ 2 - 2 * z ^ 2) / (2 * √(s ^ 2 + z ^ 2)) := by
  have hder : HasDerivAt (fun d ↦ √(s ^ 2 * (1 + d) + z ^ 2 / (1 + d) ^ 2)) _ 0 :=
    ((((hasDerivAt_id' _).const_add 1).const_mul (s ^ 2)).fun_add ((hasDerivAt_const _ (z ^ 2)).fun_div (((hasDerivAt_id' _).const_add 1).fun_pow 2) (by positivity))).sqrt (by positivity)
  rw [hder.deriv]
  ring

/-- For pairs leaving the well, the weight b times the change 1/b − 1 in the trial's Boltzmann factor equals 1 − b. -/
theorem well_exit_contribution_eq_one_sub_boltzmann_factor (b : ℝ) (hb : 0 < b) :
    b * (1 / b - 1) = 1 - b := by
  field_simp

end StretchingASquareWellLiquidSlab
